import Mathlib

/-!
# Algebra of isotope patterns for chlorine and silicon ions

An ion's isotope pattern lists its weights, the fractions at each nominal mass. Unless stated otherwise, isotopes mix randomly and are detected equally. Weights are then coefficients of a product of one polynomial per atom, in a variable x whose exponent counts mass above the lightest peak.

The ³⁷Cl fraction is p, the ³⁵Cl fraction 1 − p; n counts an ion's chlorine atoms, k the heavy ones. For SiCl₂⁺ and Si₂O⁺, u, v, y are the fractions of ²⁸Si, ²⁹Si, ³⁰Si; oxygen is purely ¹⁶O. Mass-dependent detection efficiency changes by a factor t per two mass units.

Blends consist of randomly mixed chlorine batches exchanging no atoms. For two batches, u and v are their ³⁷Cl fractions, y and 1 − y their shares of the molecules. For general blends, p is the mean ³⁷Cl fraction and u its variance.
-/

open Real

namespace AlgebraOfIsotopePatternsForChlorine

/-- The numerator (n − k)p and the denominator (k + 1)(1 − p) of the ratio of the peaks with k + 1 and k heavy chlorine atoms differ by (n + 1)p − (k + 1). -/
theorem neighbouring_peak_ratio_numerator_sub_denominator (p n k : ℝ) (hp : 0 < p) (hn : 0 < n) :
    (n - k) * p - (k + 1) * (1 - p) = (n + 1) * p - (k + 1) := by
  ring

/-- The product of one silicon polynomial and two chlorine polynomials expands into seven terms. The coefficients of x⁰ to x⁶ are the weights of SiCl₂⁺ at masses 98 to 104. -/
theorem sicl2_pattern_expansion (x p u v y : ℝ) (hx : 0 < x) (hp : 0 < p) (hu : 0 < u) (hv : 0 < v) (hy : 0 < y) :
    (u + v * x + y * x ^ 2) * (1 - p + p * x ^ 2) ^ 2 = u * (1 - p) ^ 2 + v * (1 - p) ^ 2 * x + (2 * u * p * (1 - p) + y * (1 - p) ^ 2) * x ^ 2 + 2 * v * p * (1 - p) * x ^ 3 + (u * p ^ 2 + 2 * y * p * (1 - p)) * x ^ 4 + v * p ^ 2 * x ^ 5 + y * p ^ 2 * x ^ 6 := by
  ring

/-- For Cl₂⁺ currents I₇₀, I₇₂, I₇₄ at masses 70, 72, 74 equal to (1 − p)², 2p(1 − p)t, p²t² in a common unit, the heavy-fraction estimate (I₇₂ + 2I₇₄)/(2(I₇₀ + I₇₂ + I₇₄)) equals pt/(1 − p + pt), provided the denominators are nonzero. -/
theorem apparent_heavy_fraction_with_efficiency_slope (t p : ℝ) (ht : 0 < t) (hp : 0 < p)
    (hne : 2 * ((1 - p) ^ 2 + 2 * p * (1 - p) * t + p ^ 2 * t ^ 2) ≠ 0)
    (hne1 : 1 - p + p * t ≠ 0) :
    (2 * p * (1 - p) * t + 2 * p ^ 2 * t ^ 2) / (2 * ((1 - p) ^ 2 + 2 * p * (1 - p) * t + p ^ 2 * t ^ 2)) = p * t / (1 - p + p * t) := by
  grind

/-- For the Cl₂⁺ weights of a blend, w₇₀ = (1 − p)² + u, w₇₂ = 2p(1 − p) − 2u and w₇₄ = p² + u, the combination 4w₇₀w₇₄ − w₇₂² equals four times the variance u. -/
theorem blend_weight_combination_eq_four_variance (p u : ℝ) (hp : 0 < p) (hu : 0 < u) :
    4 * ((1 - p) ^ 2 + u) * (p ^ 2 + u) - (2 * p * (1 - p) - 2 * u) ^ 2 = 4 * u := by
  ring

/-- For the Cl₂⁺ weights w₇₀, w₇₂, w₇₄ averaged over two batches, the combination 4w₇₀w₇₄ − w₇₂² equals four times the variance of the heavy fraction, yu² + (1 − y)v² − (yu + (1 − y)v)². -/
theorem two_batch_weight_combination_eq_four_variance (u v y : ℝ) (hu : 0 < u) (hv : 0 < v) (hy : 0 < y) :
    4 * (y * (1 - u) ^ 2 + (1 - y) * (1 - v) ^ 2) * (y * u ^ 2 + (1 - y) * v ^ 2) - (2 * y * u * (1 - u) + 2 * (1 - y) * v * (1 - v)) ^ 2 = 4 * (y * u ^ 2 + (1 - y) * v ^ 2 - (y * u + (1 - y) * v) ^ 2) := by
  ring

/-- The square of the silicon polynomial has the coefficients u², 2uv, v² + 2uy, 2vy and y². These are the weights of Si₂O⁺ at masses 72 to 76. -/
theorem si2o_pattern_expansion (x u v y : ℝ) (hx : 0 < x) (hu : 0 < u) (hv : 0 < v) (hy : 0 < y) :
    (u + v * x + y * x ^ 2) ^ 2 = u ^ 2 + 2 * u * v * x + (v ^ 2 + 2 * u * y) * x ^ 2 + 2 * v * y * x ^ 3 + y ^ 2 * x ^ 4 := by
  ring

end AlgebraOfIsotopePatternsForChlorine
